import Mathlib

/-!
# Relaxation line of a SiGe layer in the 224 reciprocal-space map

A uniform, linearly elastic SiGe layer with a free surface lies untilted on Si(001). The stress-free alloy is cubic with lattice parameter a_L = a_S(1+w), where a_S is the substrate's and w = bg is the Ge fraction g times a coefficient b. Under equal biaxial in-plane strain s (positive in tension), the in-plane and normal lattice parameters are a∥ = a_L(1+s) and a⊥ = a_L(1−k·s), where k = 2C12/C11 and C11, C12 are stiffnesses. The 224 X-ray peak lies at q_x = ux/(1+s) along [110] and q_z = uz/(1−k·s) along [001], where ux and uz = √2·ux locate the fully relaxed peak. The degree of relaxation is rr = (a∥−a_S)/(a_L−a_S), so s = (1−rr)·sP, where sP = −w/(1+w) is the strain of the fully strained layer.
-/

open Real

namespace RelaxationLineOfASigeLayer

/-- At zero strain, the slope of the peak's path, the ratio of dq_z/ds to dq_x/ds, is −k·uz/ux. -/
theorem peak_path_slope_at_zero_strain (k ux uz : ℝ) (hk : 0 < k) (hux : 0 < ux) (huz : 0 < uz)
    (hne : deriv (fun s ↦ ux / (1 + s)) 0 ≠ 0) (hne1 : 1 - k * 0 ≠ 0) :
    deriv (fun s ↦ uz / (1 - k * s)) 0 / deriv (fun s ↦ ux / (1 + s)) 0 = (-k) * uz / ux := by
  have hder1 : HasDerivAt (fun s ↦ uz / (1 - k * s)) _ 0 :=
    (hasDerivAt_const _ uz).fun_div (((hasDerivAt_id' _).const_mul k).const_sub 1) (by positivity)
  have hder2 : HasDerivAt (fun s ↦ ux / (1 + s)) _ 0 :=
    (hasDerivAt_const _ ux).fun_div ((hasDerivAt_id' _).const_add 1) (by positivity)
  rw [hder1.deriv, hder2.deriv]
  ring

/-- For a positive (tensile) strain s, the chord from the fully relaxed peak to the strained peak has slope exactly −k·q_z/q_x, with q_x and q_z taken at the strained peak. -/
theorem chord_slope_from_relaxed_peak (s k ux uz : ℝ) (hs : 0 < s) (hk : 0 < k) (hux : 0 < ux) (huz : 0 < uz)
    (hne : ux / (1 + s) - ux ≠ 0) (hne1 : 1 - k * s ≠ 0) :
    (uz / (1 - k * s) - uz) / (ux / (1 + s) - ux) = (-k) * (uz / (1 - k * s)) / (ux / (1 + s)) := by
  grind

/-- For positive (tensile) strains s and sP, the 224 chord slope −√2·k(1+s)/(1−k·s) minus its value at sP equals −√2·k(1+k)(s−sP)/[(1−k·s)(1−k·sP)]. -/
theorem difference_of_chord_slopes (s sP k : ℝ) (hs : 0 < s) (hsP : 0 < sP) (hk : 0 < k) (hne : 1 - k * s ≠ 0)
    (hne1 : 1 - k * sP ≠ 0) (hne2 : (1 - k * s) * (1 - k * sP) ≠ 0) :
    (-√2) * k * (1 + s) / (1 - k * s) + √2 * k * (1 + sP) / (1 - k * sP) = (-√2) * k * (1 + k) * (s - sP) / ((1 - k * s) * (1 - k * sP)) := by
  field_simp
  ring

/-- For positive w and rr, the ratio a∥/a_S = (1+w)(1+s), at the strain s = (1−rr)·(−w/(1+w)), equals 1 + w·rr. -/
theorem in_plane_lattice_ratio_from_relaxation (rr w : ℝ) (hrr : 0 < rr) (hw : 0 < w) :
    (1 + w) * (1 + (1 - rr) * ((-w) / (1 + w))) = 1 + w * rr := by
  field_simp
  ring

/-- For positive k, w and rr, the ratio a⊥/a_S = (1+w)(1−k·s), at the strain s = (1−rr)·(−w/(1+w)), equals 1 + w[1 + k(1−rr)]. -/
theorem normal_lattice_ratio_from_relaxation (k rr w : ℝ) (hk : 0 < k) (hrr : 0 < rr) (hw : 0 < w) :
    (1 + w) * (1 - k * (1 - rr) * ((-w) / (1 + w))) = 1 + w * (1 + k * (1 - rr)) := by
  field_simp
  ring

end RelaxationLineOfASigeLayer
